import Mathlib

/-!
# Charge transitions of a quantum dot on a shared plunger line

A quantum dot exchanges electrons with a reservoir at zero temperature, and its levels are not shifted by the charge on other dots. A plunger line at voltage V, shared by several dots, controls its occupation. With n electrons taken from the reservoir, the energy of the dot relative to the empty dot is n·e1 − n·q·al·V + n(n − 1)/2·Ea. Here e1 is the energy needed to bring the first electron from the reservoir to the dot at V = 0, taken as positive, q is the elementary charge, and Ea is the addition energy. The lever arm al is defined with the whole shared line moving: raising the line by δV lowers the energy of each electron on the dot by q·al·δV.
-/

open Real

namespace ChargeTransitionsOfAQuantumDot

/-- At the plunger voltage e1/(q·al), the dot with one electron has the same energy as the empty dot, namely zero. -/
theorem one_electron_energy_eq_empty_at_first_transition (e1 q al Ea : ℝ) (he1 : 0 < e1) (hq : 0 < q) (hal : 0 < al) (hEa : 0 < Ea) :
    1 * e1 - 1 * q * al * (e1 / (q * al)) + 1 * (1 - 1) / 2 * Ea = 0 := by
  field_simp
  ring

/-- At the plunger voltage e1/(q·al) + Ea/(q·al), the dot has the same energy with two electrons as with one. -/
theorem two_electron_energy_eq_one_electron_at_second_transition (e1 q al Ea : ℝ) (he1 : 0 < e1) (hq : 0 < q) (hal : 0 < al) (hEa : 0 < Ea) :
    2 * e1 - 2 * q * al * (e1 / (q * al) + Ea / (q * al)) + 2 * (2 - 1) / 2 * Ea = 1 * e1 - 1 * q * al * (e1 / (q * al) + Ea / (q * al)) + 1 * (1 - 1) / 2 * Ea := by
  field_simp
  ring

end ChargeTransitionsOfAQuantumDot
